import Mathlib

/-!
# Motion along the unstable mode of a quadratic saddle

A potential has a saddle point with one unstable normal mode, and the Hamiltonian is truncated at second order about it. With mass-weighted coordinate Q₁ and momentum P₁, the unstable mode contributes the energy (P₁² − λ²Q₁²)/2, where λ > 0 is the instability rate, written la in the theorems. The rescaling q₁ = √λ·Q₁, p₁ = P₁/√λ turns this energy into (λ/2)(p₁² − q₁²). The growing and decaying coordinates are u = (p₁ + q₁)/√2 and s = (p₁ − q₁)/√2, so that p₁ = (u + s)/√2 and q₁ = (u − s)/√2. Along a trajectory they vary with time t as exp(λt) and exp(−λt). In the first theorem, u and s are these coordinates at any phase-space point. In the second, u and s are their initial values at t = 0.
-/

open Real

namespace MotionAlongTheUnstableModeOf

/-- With p₁ = (u + s)/√2 and q₁ = (u − s)/√2, the energy (λ/2)(p₁² − q₁²) of the unstable mode equals λus. -/
theorem unstable_mode_energy_eq_rate_mul_u_mul_s (la u s : ℝ) (hla : 0 < la) :
    la / 2 * (((u + s) / √2) ^ 2 - ((u - s) / √2) ^ 2) = la * u * s := by
  field_simp
  rw [Real.sq_sqrt (by positivity)]
  ring

/-- For t > 0, the time derivative of q₁(t) = (u·exp(λt) − s·exp(−λt))/√2 equals λp₁(t), where p₁(t) = (u·exp(λt) + s·exp(−λt))/√2. -/
theorem unstable_mode_velocity_eq_rate_mul_momentum (la t u s : ℝ) (hla : 0 < la) (ht : 0 < t) :
    deriv (fun t ↦ (u * exp (la * t) - s * exp ((-la) * t)) / √2) t = la * (u * exp (la * t) + s * exp ((-la) * t)) / √2 := by
  have hder : HasDerivAt (fun t ↦ (u * exp (la * t) - s * exp ((-la) * t)) / √2) _ t :=
    ((((hasDerivAt_id' _).const_mul la).exp.const_mul u).fun_sub (((hasDerivAt_id' _).const_mul (-la)).exp.const_mul s)).div_const (√2)
  rw [hder.deriv]
  ring

end MotionAlongTheUnstableModeOf
